import Mathlib

/-!
# Freezing of a spin-polarised two-dimensional electron fluid into a triangular crystal

A fully spin-polarised two-dimensional electron fluid at zero temperature carries a density wave with equal amplitudes on the six shortest reciprocal vectors of a triangular lattice. Q is their length, and x is each Fourier amplitude divided by the mean density.

The cubic term of the kinetic energy involves three momenta forming an equilateral triangle, offset from the first by (0, 0), (Q, 0) and (Q/2, √3·Q/2). Their free-electron energies are averaged with weights y3 = 1 − y1 − y2, y1 and y2, respectively.

The energy change per electron, in units of the Fermi energy, is modelled as 3αx² − 4x³ + Bx⁴. Here α contains the kinetic, Hartree and exchange-correlation contributions at second order, B is an assumed positive quartic coefficient, and higher terms are dropped. Freezing, where crystal and fluid have equal energy, occurs at α = 4/(3B).
-/

open Real

namespace FreezingOfASpinPolarisedTwo

/-- For positive Q, y1 and y2, the weighted sum of the squared momentum offsets of the equilateral triangle, minus the square of their weighted mean, equals Q²(y1·y2 + y2·y3 + y1·y3), where y3 = 1 − y1 − y2. -/
theorem completing_square_on_momentum_triangle (Q y1 y2 : ℝ) (hQ : 0 < Q) (hy1 : 0 < y1) (hy2 : 0 < y2) :
    Q ^ 2 * y1 + Q ^ 2 * y2 - (Q * y1 + Q * y2 / 2) ^ 2 - (√3 * Q * y2 / 2) ^ 2 = Q ^ 2 * (y1 * y2 + y2 * (1 - y1 - y2) + y1 * (1 - y1 - y2)) := by
  field_simp
  rw [Real.sq_sqrt (by positivity)]
  ring

/-- For positive B and x, the model energy 3αx² − 4x³ + Bx⁴ at α = 4/(3B) equals Bx²(x − 2/B)², which has a double zero at the wave amplitude x = 2/B. -/
theorem quartic_energy_at_freezing_is_perfect_square (B x : ℝ) (hB : 0 < B) (hx : 0 < x) :
    3 * (4 / (3 * B)) * x ^ 2 - 4 * x ^ 3 + B * x ^ 4 = B * x ^ 2 * (x - 2 / B) ^ 2 := by
  field_simp
  ring

end FreezingOfASpinPolarisedTwo
